import Mathlib

/-!
# Threshold voltage recovery in a SiC MOSFET after gate stress

A positive gate stress of duration aa fills initially empty interface traps in a SiC MOSFET with electrons, which raises its threshold voltage. The recovery time tt is counted from the end of the stress. Each trap is assumed to respond linearly, with one time constant tau for both capture and emission. Its occupancy during recovery is then f = (1 − exp(−aa/tau))·exp(−tt/tau).

The traps are taken to be uniformly distributed in ln(tau). The recoverable threshold shift is then a constant K times the integral of exp(−v/tau)/tau² over all positive tau and over an auxiliary time v running from tt to tt + aa, which gives K·ln(1 + aa/tt). The theorems prove three differentiation steps of this model. All variables in them are positive real numbers, and log is the natural logarithm.
-/

open Real

namespace ThresholdVoltageRecoveryInASic

/-- The derivative of the occupancy f = (1 − exp(−aa/tau))·exp(−tt/tau) with respect to the recovery time tt equals −f/tau. -/
theorem occupancy_satisfies_recovery_equation (tt tau aa : ℝ) (htt : 0 < tt) (htau : 0 < tau) (haa : 0 < aa) :
    deriv (fun tt ↦ (1 - exp ((-aa) / tau)) * exp ((-tt) / tau)) tt = (-(1 - exp ((-aa) / tau))) * exp ((-tt) / tau) / tau := by
  have hder : HasDerivAt (fun tt ↦ (1 - exp ((-aa) / tau)) * exp ((-tt) / tau)) _ tt :=
    ((hasDerivAt_id' _).fun_neg.div_const tau).exp.const_mul (1 - exp ((-aa) / tau))
  rw [hder.deriv]
  ring

/-- The derivative of exp(−v/tau)/v with respect to the trap time constant tau is exp(−v/tau)/tau², the integrand of the recoverable shift. -/
theorem antiderivative_of_time_constant_integrand (tau v : ℝ) (htau : 0 < tau) (hv : 0 < v) :
    deriv (fun tau ↦ exp ((-v) / tau) / v) tau = exp ((-v) / tau) / tau ^ 2 := by
  have hder : HasDerivAt (fun tau ↦ exp ((-v) / tau) / v) _ tau :=
    ((hasDerivAt_const _ (-v)).fun_div (hasDerivAt_id' _) (by positivity)).exp.div_const v
  rw [hder.deriv]
  field_simp
  ring

/-- At fixed stress duration aa, the factor ln(1 + aa/tt) in the recoverable shift has the derivative −aa/(tt·(tt + aa)) with respect to the recovery time tt. -/
theorem time_derivative_of_logarithmic_recovery_factor (tt aa : ℝ) (htt : 0 < tt) (haa : 0 < aa) :
    deriv (fun tt ↦ log (1 + aa / tt)) tt = (-aa) / (tt * (tt + aa)) := by
  have hder : HasDerivAt (fun tt ↦ log (1 + aa / tt)) _ tt :=
    (((hasDerivAt_const _ aa).fun_div (hasDerivAt_id' _) (by positivity)).const_add 1).log (by positivity)
  rw [hder.deriv]
  field_simp
  ring

end ThresholdVoltageRecoveryInASic
